import Mathlib

/-!
# Elastic field of a coherent spherical precipitate

A coherent sphere of radius s and bulk modulus Ks lies in an infinite matrix of shear modulus Gs; elasticity is linear and isotropic. The misfit ds = (aₚ − aₘ)/aₘ compares the stress-free lattice parameters of particle and matrix. At distance r from the centre, the radial displacement u is εr inside and εs³/r² outside, with constrained strain ε = 3·Ks·ds/(3·Ks + 4·Gs). The radial stress is 3·Ks·(ε − ds) inside and 2·Gs·du/dr outside. If both crystals have the same moduli and Poisson ratio 1/3, then Ks = 8·Gs/3.

For a general radial field u(r), the elastic energy density of the matrix contains the squares of the dilatation du/dr + 2u/r and of the shear du/dr − u/r. In the last theorem, w is the value at r of the trial displacement u = exp(−A·r), with decay constant A > 0.
-/

open Real

namespace ElasticFieldOfACoherentSpherical

/-- For positive radius, moduli and misfit, and ε = 3·Ks·ds/(3·Ks + 4·Gs), the radial stress 3·Ks·(ε − ds) in the particle equals the radial stress 2·Gs·d(εs³/r²)/dr in the matrix at r = s. -/
theorem radial_stress_continuous_at_interface (s Ks Gs ds : ℝ) (hs : 0 < s) (hKs : 0 < Ks) (hGs : 0 < Gs) (hds : 0 < ds) :
    3 * Ks * (3 * Ks * ds / (3 * Ks + 4 * Gs) - ds) = 2 * Gs * deriv (fun r ↦ 3 * Ks * ds / (3 * Ks + 4 * Gs) * s ^ 3 / r ^ 2) s := by
  have hder : HasDerivAt (fun r ↦ 3 * Ks * ds / (3 * Ks + 4 * Gs) * s ^ 3 / r ^ 2) _ s :=
    (hasDerivAt_const _ (3 * Ks * ds / (3 * Ks + 4 * Gs) * s ^ 3)).fun_div ((hasDerivAt_id' _).fun_pow 2) (by positivity)
  rw [hder.deriv]
  field_simp
  ring

/-- For Ks = 8·Gs/3 with Gs > 0, the ratio 3·Ks/(3·Ks + 4·Gs) of constrained strain to misfit equals 2/3. -/
theorem constrained_strain_ratio_two_thirds_for_equal_moduli (Gs : ℝ) (hGs : 0 < Gs) :
    3 * (8 * Gs / 3) / (3 * (8 * Gs / 3) + 4 * Gs) = 2 / 3 := by
  field_simp
  ring

/-- For the trial displacement u = exp(−A·r) at r > 0, r² times the squared shear equals r² times the squared dilatation minus 3·d(r·u²)/dr. -/
theorem shear_dilatation_identity_for_exponential_field (r A w : ℝ) (hr : 0 < r) (hA : 0 < A) (ew : w = exp ((-A) * r)) :
    r ^ 2 * (deriv (fun r ↦ exp ((-A) * r)) r - w / r) ^ 2 = r ^ 2 * (deriv (fun r ↦ exp ((-A) * r)) r + 2 * w / r) ^ 2 - 3 * deriv (fun r ↦ r * (exp ((-A) * r)) ^ 2) r := by
  subst ew
  have hder1 : HasDerivAt (fun r ↦ exp ((-A) * r)) _ r :=
    ((hasDerivAt_id' _).const_mul (-A)).exp
  have hder2 : HasDerivAt (fun r ↦ r * (exp ((-A) * r)) ^ 2) _ r :=
    (hasDerivAt_id' _).fun_mul (((hasDerivAt_id' _).const_mul (-A)).exp.fun_pow 2)
  rw [hder1.deriv, hder2.deriv]
  field_simp
  ring

end ElasticFieldOfACoherentSpherical
